import Mathlib

/-!
# Recursion parameters from the second and fourth moments of a dipolar line

The free induction decay of dipolar-coupled spins ½ at high temperature is described by Lanczos recursion coefficients vₙ. The second and fourth moments of the line satisfy M₂ = v₁² and K = M₄/M₂² = 1 + v₂²/v₁². The premise is the law vₙ² = α²n²[1 + ε/(4n² − 1)], where α is the slope of vₙ at large n and ε sets its 1/n term, αε/(8n). Thus v₁² = α²(1 + ε/3) and v₂² = 4α²(1 + ε/15).

In the theorems, bb is the dimensionless parameter ε, taken positive, and Kof is the moment ratio K. The hypothesis eKof is K = 1 + v₂²/v₁² with these two coefficients inserted and α² cancelled. The factor 1 + bb/3 is M₂/α².
-/

open Real

namespace RecursionParametersFromTheSecondAnd

/-- For ε > 0, the moment ratio K = 1 + 4(1 + ε/15)/(1 + ε/3) equals 1 + (4/5)(15 + ε)/(3 + ε). -/
theorem moment_ratio_in_terms_of_epsilon (bb Kof : ℝ) (hbb : 0 < bb) (eKof : Kof = 1 + 4 * (1 + bb / 15) / (1 + bb / 3)) :
    Kof = 1 + 4 / 5 * (15 + bb) / (3 + bb) := by
  subst eKof
  field_simp
  ring

/-- For ε > 0 and K ≠ 9/5, the parameter of the 1/n term is recovered from the moment ratio as ε = 3(5 − K)/(K − 9/5). -/
theorem epsilon_from_moment_ratio (bb Kof : ℝ) (hbb : 0 < bb) (hne : Kof - 9 / 5 ≠ 0)
    (eKof : Kof = 1 + 4 * (1 + bb / 15) / (1 + bb / 3)) :
    3 * (5 - Kof) / (Kof - 9 / 5) = bb := by
  subst eKof
  field_simp
  ring

/-- For ε > 0, (5/16)(K − 9/5)(1 + ε/3) = 1. With 1 + ε/3 = M₂/α², this reads α² = (5/16)(K − 9/5)M₂. -/
theorem squared_slope_over_second_moment_from_moment_ratio (bb Kof : ℝ) (hbb : 0 < bb) (eKof : Kof = 1 + 4 * (1 + bb / 15) / (1 + bb / 3)) :
    5 / 16 * (Kof - 9 / 5) * (1 + bb / 3) = 1 := by
  subst eKof
  field_simp
  ring

end RecursionParametersFromTheSecondAnd
